import Mathlib

/-!
# Spurious 1/R attraction in the Epstein–Nesbet energy of Be₂ with delocalised orbitals

Two non-overlapping beryllium atoms lie a distance R apart. Each has a frozen core, a doubly occupied s orbital and three empty p orbitals. With orbitals delocalised over both atoms and only the leading interatomic multipole term kept, the determinant-based second-order Epstein–Nesbet (EN2) energy is −6y²/(z − x). This expression is taken as given.

Here x is the Coulomb energy e²/(4πε₀R), and y is the atomic s–p exchange integral K. The energy denominator at infinite separation is z = Δ + δ/2, where Δ = 2(ε_p − ε_s) is twice the orbital-energy gap and δ = J_ss + J_pp − 4(J_sp − K/2), with atomic Coulomb integrals J. Infinite separation corresponds to x = 0, with energy −6y²/z. The dependence on R is an artefact: the model's full configuration-interaction energy is independent of R.
-/

open Real

namespace SpuriousRAttractionInTheEpstein

/-- For positive y and z, the derivative of the EN2 energy −6y²/(z − x) with respect to the interatomic Coulomb energy x, taken at x = 0, is −6y²/z². -/
theorem en2_energy_slope_at_zero_interatomic_coulomb_energy (y z : ℝ) (hy : 0 < y) (hz : 0 < z) (hne : z - 0 ≠ 0) :
    deriv (fun x ↦ (-6) * y ^ 2 / (z - x)) 0 = (-6) * y ^ 2 / z ^ 2 := by
  have hder : HasDerivAt (fun x ↦ (-6) * y ^ 2 / (z - x)) _ 0 :=
    (hasDerivAt_const _ ((-6) * y ^ 2)).fun_div ((hasDerivAt_id' _).const_sub z) (by positivity)
  rw [hder.deriv]
  ring

/-- For positive x, y and z with x ≠ z, the EN2 energy −6y²/(z − x) minus its value −6y²/z at infinite separation equals W₁/(1 − x/z), where W₁ = −6y²x/z² is the term of first order in x. -/
theorem en2_energy_relative_to_infinite_separation (x y z : ℝ) (hx : 0 < x) (hy : 0 < y) (hz : 0 < z) (hne : z - x ≠ 0)
    (hne1 : 1 - x / z ≠ 0) :
    (-6) * y ^ 2 / (z - x) + 6 * y ^ 2 / z = (-6) * y ^ 2 * x / z ^ 2 / (1 - x / z) := by
  field_simp
  ring

end SpuriousRAttractionInTheEpstein
